import Mathlib

/-!
# Angular dependence of hole-spin driving by g-tensor modulation

A hole in a SiGe quantum dot is treated as a spin 1/2 with Zeeman energy linear in the magnetic field. The principal g-values a1, a2, taken positive, follow a gate voltage V cos ωt instantaneously; p1, p2 are their derivatives with respect to gate voltage. The principal axes and spin basis stay fixed. The field, of magnitude B, lies in the plane of axes 1 and 2, at angle x from axis 1. The dimensionless Larmor vector is u = (a1 cos x, a2 sin x), and its voltage derivative is u′ = (p1 cos x, p2 sin x). Only u′⊥, the component of u′ perpendicular to u, flips the spin. For a weak resonant drive in the rotating-wave approximation, the Rabi frequency is μ_B B V |u′⊥|/(2h), with angular factor |sin x cos x|/|u|. The theorems are algebraic identities for |u′⊥|² and this factor.
-/

open Real

namespace AngularDependenceOfHoleSpinDriving

/-- For x > 0 and u ≠ 0, the squared perpendicular component of the Larmor vector's voltage derivative, |u′⊥|² = |u′|² − (u·u′)²/|u|², equals (a1 p2 − a2 p1)² sin²x cos²x/|u|². -/
theorem perpendicular_larmor_modulation_squared (a1 a2 p1 p2 x : ℝ) (ha1 : 0 < a1) (ha2 : 0 < a2) (hx : 0 < x)
    (hne : a1 ^ 2 * (cos x) ^ 2 + a2 ^ 2 * (sin x) ^ 2 ≠ 0) :
    p1 ^ 2 * (cos x) ^ 2 + p2 ^ 2 * (sin x) ^ 2 - (a1 * p1 * (cos x) ^ 2 + a2 * p2 * (sin x) ^ 2) ^ 2 / (a1 ^ 2 * (cos x) ^ 2 + a2 ^ 2 * (sin x) ^ 2) = (a1 * p2 - a2 * p1) ^ 2 * (sin x) ^ 2 * (cos x) ^ 2 / (a1 ^ 2 * (cos x) ^ 2 + a2 ^ 2 * (sin x) ^ 2) := by
  grind

/-- For x > 0 with the field along neither principal axis (sin x ≠ 0 and cos x ≠ 0), the inverse square of the angular factor, |u|²/(sin x cos x)², equals a1²/sin²x + a2²/cos²x. -/
theorem inverse_square_of_angular_factor (a1 a2 x : ℝ) (ha1 : 0 < a1) (ha2 : 0 < a2) (hx : 0 < x) (hne : (sin x * cos x) ^ 2 ≠ 0)
    (hne1 : (sin x) ^ 2 ≠ 0) (hne2 : (cos x) ^ 2 ≠ 0) :
    (a1 ^ 2 * (cos x) ^ 2 + a2 ^ 2 * (sin x) ^ 2) / (sin x * cos x) ^ 2 = a1 ^ 2 / (sin x) ^ 2 + a2 ^ 2 / (cos x) ^ 2 := by
  grind

end AngularDependenceOfHoleSpinDriving
